import Mathlib

/-!
# Ground-state identities for two model wells in the Thomas–Reiche–Kuhn sum rule

The Thomas–Reiche–Kuhn sum rule says that the oscillator strengths from a bound state of one electron add up to 1. Two ground-state identities serve to find how model wells distribute this strength.

In the first theorem, an electron of mass m is in an isotropic harmonic well of frequency ω. Here x, y, z are Cartesian coordinates in units of b = √(ħ/mω), and ps is the unnormalised ground-state wavefunction exp(−(x² + y² + z²)/2).

In the second, the electron moves on a line in the well V = −6ε sech²x, where x is the position in units of the well's width parameter x₀ and ε = ħ²/(2mx₀²). Here p0 is the normalised ground-state wavefunction (√3/2) sech²x. The Hamiltonian factorises as H = ε(A†A − 4), with A = d/dx + 2 tanh x.
-/

open Real

namespace GroundStateIdentitiesForTwoModel

/-- For the Gaussian ground state ps of the harmonic well, minus the partial derivative with respect to z equals z times ps. -/
theorem neg_z_deriv_of_gaussian_eq_z_mul_gaussian (x y z ps : ℝ) (eps : ps = exp ((-(x ^ 2 + y ^ 2 + z ^ 2)) / 2)) :
    -deriv (fun z ↦ exp ((-(x ^ 2 + y ^ 2 + z ^ 2)) / 2)) z = z * ps := by
  subst eps
  have hder : HasDerivAt (fun z ↦ exp ((-(x ^ 2 + y ^ 2 + z ^ 2)) / 2)) _ z :=
    ((((hasDerivAt_id' _).fun_pow 2).const_add (x ^ 2 + y ^ 2)).fun_neg.div_const 2).exp
  rw [hder.deriv]
  ring

/-- For the ground state p0 = (√3/2) sech²x of the finite well, the operator A = d/dx + 2 tanh x applied to x·p0 gives p0. -/
theorem factor_operator_maps_x_mul_ground_state_to_ground_state (x p0 : ℝ) (ep0 : p0 = √3 / 2 / (cosh x) ^ 2) :
    deriv (fun x ↦ x * (√3 / 2 / (cosh x) ^ 2)) x + 2 * tanh x * x * p0 = p0 := by
  subst ep0
  have hder : HasDerivAt (fun x ↦ x * (√3 / 2 / (cosh x) ^ 2)) _ x :=
    (hasDerivAt_id' _).fun_mul ((hasDerivAt_const _ (√3 / 2)).fun_div ((hasDerivAt_id' _).cosh.fun_pow 2) (by positivity))
  rw [hder.deriv]
  simp only [Real.sinh_eq, Real.cosh_eq, Real.tanh_eq_sinh_div_cosh]
  field_simp
  ring

end GroundStateIdentitiesForTwoModel
